import Mathlib

/-!
# Relaxation of a melt layer under a rippled elastic stamp

A thin, incompressible Newtonian melt layer fills the gap between a rigid flat substrate and a thin elastic stamp without in-plane tension. The melt does not slip on either wall, inertia is neglected, and the back pressure is uniform. The layer thickness is H plus a small, long-wave cosine ripple; the stress-free stamp has a ripple of amplitude s, in phase with it.

eta is the melt viscosity, H the mean layer thickness, D the stamp's bending rigidity per unit width, and k = 2π/lam the wavenumber for wavelength lam. a is the layer's ripple amplitude at time zero, at' that at time t, and Gam = D·H³·k⁶/(12·eta) the relaxation rate. bb is the stamp thickness, and Em its modulus for bending with no strain along the ridges and no stress across the thickness, so D = Em·bb³/12.
-/

open Real

namespace RelaxationOfAMeltLayerUnder

/-- The time derivative of the layer's ripple amplitude s + (a − s)·exp(−Gam·t) is −Gam times the amplitude's departure from the stamp's stress-free ripple amplitude s. -/
theorem amplitude_derivative_proportional_to_departure_from_stamp_ripple (t eta H D k a s Gam at' : ℝ) (ht : 0 < t) (heta : 0 < eta) (hH : 0 < H) (hD : 0 < D)
    (hk : 0 < k) (ha : 0 < a) (hs : 0 < s) (eGam : Gam = D * H ^ 3 * k ^ 6 / (12 * eta))
    (eat' : at' = s + (a - s) * exp ((-Gam) * t)) :
    deriv (fun t ↦ s + (a - s) * exp ((-(D * H ^ 3 * k ^ 6 / (12 * eta))) * t)) t = (-Gam) * (at' - s) := by
  subst eat' eGam
  have hder : HasDerivAt (fun t ↦ s + (a - s) * exp ((-(D * H ^ 3 * k ^ 6 / (12 * eta))) * t)) _ t :=
    (((hasDerivAt_id' _).const_mul (-(D * H ^ 3 * k ^ 6 / (12 * eta)))).exp.const_mul (a - s)).const_add s
  rw [hder.deriv]
  ring

/-- With D = Em·bb³/12 and k = 2π/lam, the relaxation time 12·eta/(D·H³·k⁶) equals 9·eta·lam⁶/(4·π⁶·Em·bb³·H³). -/
theorem relaxation_time_from_wavelength_and_thicknesses (eta H bb Em lam : ℝ) (heta : 0 < eta) (hH : 0 < H) (hbb : 0 < bb) (hEm : 0 < Em)
    (hlam : 0 < lam) :
    12 * eta / (Em * bb ^ 3 / 12 * H ^ 3 * (2 * π / lam) ^ 6) = 9 * eta * lam ^ 6 / (4 * π ^ 6 * Em * bb ^ 3 * H ^ 3) := by
  field_simp
  ring

end RelaxationOfAMeltLayerUnder
